import Mathlib

/-!
# Mean-field lattice gas: isotherm slopes and the fully connected lattice

A lattice gas has Ms cells of volume v₀, each empty or holding one molecule. Each cell has z neighbours, and each occupied neighbour pair contributes energy −ε, with ε > 0. Here J = zε, th = kT, r is the mean occupation of a cell, ni and nj are the occupations of two neighbours, and n is the total number of molecules. All are treated as real variables.

Dropping the fluctuation product (ni − r)(nj − r) gives the mean-field pressure p through pv₀ = −th·ln(1 − r) − J·r²/2. Replacing the first term by th·r/(1 − r) gives the van der Waals equation.

On the fully connected lattice z = Ms − 1, so ε = J/(Ms − 1) and the energy is E = −ε·n(n − 1)/2. At chemical potential μ, a configuration has weight exp[−(E − μn)/th].
-/

open Real

namespace MeanFieldLatticeGasIsothermSlopes

/-- The product of two occupations equals the mean-field part r·ni + r·nj − r² plus the product of their deviations from the mean occupation r. -/
theorem occupation_product_decomposition (r ni nj : ℝ) (hr : 0 < r) :
    ni * nj = r * ni + r * nj - r ^ 2 + (ni - r) * (nj - r) := by
  ring

/-- At fixed temperature, the derivative of the mean-field pv₀ with respect to the mean occupation r is [th − J·r(1 − r)]/(1 − r), for r ≠ 1. -/
theorem mean_field_isotherm_slope (r th J : ℝ) (hr : 0 < r) (hth : 0 < th) (hJ : 0 < J) (hne : 1 - r ≠ 0) :
    deriv (fun r ↦ (-th) * log (1 - r) - J * r ^ 2 / 2) r = (th - J * r * (1 - r)) / (1 - r) := by
  have hder : HasDerivAt (fun r ↦ (-th) * log (1 - r) - J * r ^ 2 / 2) _ r :=
    ((((hasDerivAt_id' _).const_sub 1).log hne).const_mul (-th)).fun_sub ((((hasDerivAt_id' _).fun_pow 2).const_mul J).div_const 2)
  rw [hder.deriv]
  field_simp
  ring

/-- At fixed temperature, the derivative of the van der Waals pv₀ with respect to the mean occupation r is th/(1 − r)² − J·r, for r ≠ 1. -/
theorem van_der_waals_isotherm_slope (r th J : ℝ) (hr : 0 < r) (hth : 0 < th) (hJ : 0 < J) (hne : 1 - r ≠ 0)
    (hne1 : (1 - r) ^ 2 ≠ 0) :
    deriv (fun r ↦ th * r / (1 - r) - J * r ^ 2 / 2) r = th / (1 - r) ^ 2 - J * r := by
  have hder : HasDerivAt (fun r ↦ th * r / (1 - r) - J * r ^ 2 / 2) _ r :=
    (((hasDerivAt_id' _).const_mul th).fun_div ((hasDerivAt_id' _).const_sub 1) hne).fun_sub ((((hasDerivAt_id' _).fun_pow 2).const_mul J).div_const 2)
  rw [hder.deriv]
  ring

/-- The energy of n molecules on the fully connected lattice, minus the mean-field energy −Ms·J·(n/Ms)²/2 at the same filling, equals J·n(Ms − n)/[2Ms(Ms − 1)]. -/
theorem fully_connected_energy_minus_mean_field_energy (J n Ms : ℝ) (hJ : 0 < J) (hMs : 0 < Ms) (hne : Ms - 1 ≠ 0)
    (hne1 : 2 * Ms * (Ms - 1) ≠ 0) :
    Ms * J * (n / Ms) ^ 2 / 2 - J / (Ms - 1) * n * (n - 1) / 2 = J * n * (Ms - n) / (2 * Ms * (Ms - 1)) := by
  field_simp
  ring

/-- On the fully connected lattice at μ = −J/2 and kT = J/4, the exponent −(E − μn)/kT of the weight of a configuration with n molecules equals −2n(Ms − n)/(Ms − 1). -/
theorem fully_connected_weight_exponent (J n Ms : ℝ) (hJ : 0 < J) (hMs : 0 < Ms) (hne : Ms - 1 ≠ 0) :
    (J / (Ms - 1) * n * (n - 1) / 2 - J / 2 * n) / (J / 4) = (-2) * n * (Ms - n) / (Ms - 1) := by
  field_simp
  ring

end MeanFieldLatticeGasIsothermSlopes
